import Mathlib

/-!
# Melting of a paraffin layer under constant heat flux at small Stefan number

A flat paraffin layer, initially solid at its melting point, is heated from t = 0 through its base at x = 0 by the constant flux qq (power per area). Heat flows along x alone, by conduction, and solid remains. At leading order for small Stefan number, the heat that warms the liquid is neglected. The melting front is then at qq·t/(r·l), and the liquid's temperature excess over the melting point is qq·(qq·t/(r·l) − x)/kk.

Here r is the density shared by solid and liquid, l the latent heat per mass, kk the thermal conductivity of the liquid, x the distance from the base into the layer, t the time since heating began, and D the allowed temperature excess at the base.
-/

open Real

namespace MeltingOfAParaffinLayerUnder

/-- For the leading-order front position and temperature profile, the latent heat taken up per area and time at the front equals the conductive heat flux given by the profile. -/
theorem latent_heat_uptake_eq_conductive_flux (r l kk qq x t : ℝ) (hr : 0 < r) (hl : 0 < l) (hkk : 0 < kk) (hqq : 0 < qq) (hx : 0 < x)
    (ht : 0 < t) :
    r * l * deriv (fun t ↦ qq * t / (r * l)) t = (-kk) * deriv (fun x ↦ qq * (qq * t / (r * l) - x) / kk) x := by
  have hder1 : HasDerivAt (fun t ↦ qq * t / (r * l)) _ t :=
    ((hasDerivAt_id' _).const_mul qq).div_const (r * l)
  have hder2 : HasDerivAt (fun x ↦ qq * (qq * t / (r * l) - x) / kk) _ x :=
    (((hasDerivAt_id' _).const_sub (qq * t / (r * l))).const_mul qq).div_const kk
  rw [hder1.deriv, hder2.deriv]
  field_simp

/-- At the time r·l·kk·D/qq², the leading-order temperature excess at the base equals the allowed value D. -/
theorem base_excess_eq_allowed_at_leading_order_hold_time (r l kk D qq : ℝ) (hr : 0 < r) (hl : 0 < l) (hkk : 0 < kk) (hD : 0 < D) (hqq : 0 < qq) :
    qq * (qq * (r * l * kk * D / qq ^ 2) / (r * l) - 0) / kk = D := by
  field_simp
  ring

end MeltingOfAParaffinLayerUnder
